import Mathlib

/-!
# Normal wavevectors of the first diffraction orders near a Rayleigh–Wood threshold

Light of wavelength λ falls from air (index 1) on an infinite grating of pitch Λ, with lines along y and normal along z. The incident ray has transverse direction cosines sx (across the lines) and sy (along the lines). The reflected order m has normal wavevector (2π/λ)κₘ, and the premise is the grating relation κₘ² = 1 − (sx + mλ/Λ)² − sy². At normal incidence the orders m = ±1 both reach κₘ = 0 at the Rayleigh–Wood threshold λ = Λ. The symbol d is the dimensionless detuning from this threshold, d = (λ − Λ)/Λ, so that λ/Λ = 1 + d. The theorems are exact algebraic identities, for all real d, sx and sy, that rewrite κₘ² for m = +1 and m = −1.
-/

open Real

namespace NormalWavevectorsOfTheFirstDiffraction

/-- For the order m = +1, the squared normalised normal wavevector κ₊₁² = 1 − (sx + (1 + d))² − sy² equals −2(d + sx) − (d + sx)² − sy². -/
theorem kappa_sq_order_plus_one_in_detuning (d sx sy : ℝ) :
    1 - (sx + (1 + d)) ^ 2 - sy ^ 2 = (-2) * (d + sx) - (d + sx) ^ 2 - sy ^ 2 := by
  ring

/-- For the order m = −1, the squared normalised normal wavevector κ₋₁² = 1 − (sx − (1 + d))² − sy² equals −2(d − sx) − (d − sx)² − sy². -/
theorem kappa_sq_order_minus_one_in_detuning (d sx sy : ℝ) :
    1 - (sx - (1 + d)) ^ 2 - sy ^ 2 = (-2) * (d - sx) - (d - sx) ^ 2 - sy ^ 2 := by
  ring

end NormalWavevectorsOfTheFirstDiffraction
